import Mathlib

/-!
# Bias of variational, mixed and extrapolated estimators for a hydrogenic 1s state

An electron in a hydrogenic potential −Z/r (atomic units, Z > 0) has ground state φ₀ ∝ exp(−Zr), energy E₀ = −Z²/2 and mean radius R₀ = 3/(2Z). Quantum Monte Carlo uses the trial function ψ = exp(−ζr); the exponent ζ = Z(1+d) is written zt, and d is its relative mismatch. Variational estimates average over ψ², mixed estimates over ψφ₀. Taken as given are the variational energy E_V = ζ²/2 − Zζ, the radii R_V = 3/(2ζ) and R_M = 3/(Z+ζ), and for 1/r the variational, mixed and ground-state values ζ, (Z+ζ)/2 and Z. For any observable, u is the variational and v the mixed estimate; the linear extrapolation is 2v−u, the ratio extrapolation v²/u. Relative bias means estimate divided by ground-state value, minus 1. Theorems containing d assume d > 0, that is ζ > Z.
-/

open Real

namespace BiasOfVariationalMixedAndExtrapolated

/-- For positive variational and mixed estimates u and v, the ratio extrapolation equals the linear extrapolation plus (v − u)²/u. -/
theorem ratio_extrapolation_eq_linear_plus_gap (u v : ℝ) (hu : 0 < u) (hv : 0 < v) :
    v ^ 2 / u = 2 * v - u + (v - u) ^ 2 / u := by
  field_simp
  ring

/-- For d > 0, the variational radius R_V has the relative bias −d/(1 + d). -/
theorem variational_radius_relative_bias (Z d : ℝ) (hZ : 0 < Z) (hd : 0 < d) :
    3 / (2 * Z * (1 + d)) / (3 / (2 * Z)) - 1 = (-d) / (1 + d) := by
  field_simp
  ring

/-- For d > 0, the mixed radius R_M has the relative bias −d/(2 + d). -/
theorem mixed_radius_relative_bias (Z d : ℝ) (hZ : 0 < Z) (hd : 0 < d) :
    3 / (Z + Z * (1 + d)) / (3 / (2 * Z)) - 1 = (-d) / (2 + d) := by
  field_simp
  ring

/-- For d > 0, the linear extrapolation formed from R_M/R₀ = 2/(2 + d) and R_V/R₀ = 1/(1 + d) equals (2 + 3d)/((1 + d)(2 + d)). -/
theorem linear_extrapolated_radius_over_ground_state_radius (d : ℝ) (hd : 0 < d) :
    4 / (2 + d) - 1 / (1 + d) = (2 + 3 * d) / ((1 + d) * (2 + d)) := by
  field_simp
  ring

/-- For d > 0, the linearly extrapolated radius 2R_M − R_V has the relative bias −d²/((1 + d)(2 + d)). -/
theorem linear_extrapolated_radius_relative_bias (Z d : ℝ) (hZ : 0 < Z) (hd : 0 < d) :
    (2 * 3 / (Z + Z * (1 + d)) - 3 / (2 * Z * (1 + d))) / (3 / (2 * Z)) - 1 = (-d ^ 2) / ((1 + d) * (2 + d)) := by
  field_simp
  ring

/-- For d > 0, the ratio-extrapolated radius R_M²/R_V has the relative bias −d²/(2 + d)². -/
theorem ratio_extrapolated_radius_relative_bias (Z d : ℝ) (hZ : 0 < Z) (hd : 0 < d) :
    (3 / (Z + Z * (1 + d))) ^ 2 / (3 / (2 * Z * (1 + d))) / (3 / (2 * Z)) - 1 = (-d ^ 2) / (2 + d) ^ 2 := by
  field_simp
  ring

/-- For d > 0 and with radii in units of R₀, the ground-state radius minus the ratio-extrapolated radius equals 1 + d times the difference between the ratio-extrapolated and the linearly extrapolated radius. -/
theorem ratio_radius_shortfall_eq_one_add_d_times_gap (d : ℝ) (hd : 0 < d) :
    1 - 4 * (1 + d) / (2 + d) ^ 2 = (1 + d) * (4 * (1 + d) / (2 + d) ^ 2 - (2 + 3 * d) / ((1 + d) * (2 + d))) := by
  field_simp
  ring

/-- For d > 0, the relative error (E_V − E₀)/|E₀| of the variational energy equals d². -/
theorem variational_energy_relative_error (Z d : ℝ) (hZ : 0 < Z) (hd : 0 < d) :
    ((Z * (1 + d)) ^ 2 / 2 - Z * Z * (1 + d) + Z ^ 2 / 2) / (Z ^ 2 / 2) = d ^ 2 := by
  field_simp
  ring

/-- At d > 0, the relative bias −d/(1 + d) of the variational radius has the derivative −1/(1 + d)² with respect to d. -/
theorem deriv_variational_radius_relative_bias (d : ℝ) (hd : 0 < d) :
    deriv (fun d ↦ (-d) / (1 + d)) d = (-1) / (1 + d) ^ 2 := by
  have hder : HasDerivAt (fun d ↦ (-d) / (1 + d)) _ d :=
    (hasDerivAt_id' _).fun_neg.fun_div ((hasDerivAt_id' _).const_add 1) (by positivity)
  rw [hder.deriv]
  ring

/-- At d > 0, the relative bias −d/(2 + d) of the mixed radius has the derivative −2/(2 + d)² with respect to d. -/
theorem deriv_mixed_radius_relative_bias (d : ℝ) (hd : 0 < d) :
    deriv (fun d ↦ (-d) / (2 + d)) d = (-2) / (2 + d) ^ 2 := by
  have hder : HasDerivAt (fun d ↦ (-d) / (2 + d)) _ d :=
    (hasDerivAt_id' _).fun_neg.fun_div ((hasDerivAt_id' _).const_add 2) (by positivity)
  rw [hder.deriv]
  ring

/-- For every ζ > 0, the linear extrapolation of 1/r from the mixed value (Z + ζ)/2 and the variational value ζ equals the ground-state value Z. -/
theorem linear_extrapolation_of_inverse_radius_exact (Z zt : ℝ) (hZ : 0 < Z) (hzt : 0 < zt) :
    2 * (Z + zt) / 2 - zt = Z := by
  ring

/-- For d > 0, the ratio extrapolation of 1/r, formed from the mixed value 1 + d/2 and the variational value 1 + d in units of Z, has the relative bias d²/(4(1 + d)). -/
theorem ratio_extrapolated_inverse_radius_relative_bias (d : ℝ) (hd : 0 < d) :
    (1 + d / 2) ^ 2 / (1 + d) - 1 = d ^ 2 / (4 * (1 + d)) := by
  field_simp
  ring

end BiasOfVariationalMixedAndExtrapolated
